import Mathlib

/-!
# Elastic energy of a circular bonded joint and the variance of its fitted toughness

A bump and a pad, identical isotropic elastic half-spaces with plane-strain modulus Em, Poisson ratio nu and shear modulus Em(1 − nu)/2, are bonded over a circle of radius b. The joint carries a pull Pp, a moment Mm and a lateral force Fl; Us is the elastic energy stored in both bodies. Each body's displacements and tilt at the bond are taken from the Boussinesq and Cerruti solutions.

Radius and toughness are fitted to the failure loads of N joints, with independent relative errors of standard deviation ε. A fraction f is pulled, the rest sheared at long lever arms. The sensitivity of log failure load to log radius, at fixed pull failure load, is then 0 or 1 respectively, with mean 1 − f and variance f(1 − f). Toughness is proportional to pull failure load times b^(−3/2); errors propagate to first order.
-/

open Real

namespace ElasticEnergyOfACircularBonded

/-- Pull times normal displacement, plus moment times tilt, plus lateral force times tangential displacement, each taken for one body, equals Us = Pp²/(2·Em·b) + 3·Mm²/(4·Em·b³) + (2 − nu)·Fl²/(8μb), where μ = Em(1 − nu)/2 is the shear modulus. -/
theorem work_of_loads_eq_stored_energy (b Pp Mm Fl Em nu Us : ℝ) (hb : 0 < b) (hPp : 0 < Pp) (hMm : 0 < Mm) (hFl : 0 < Fl)
    (hEm : 0 < Em) (hnu : 0 < nu) (hne : 8 * (Em * (1 - nu) / 2) * b ≠ 0)
    (hne1 : 4 * (Em * (1 - nu) / 2) ≠ 0)
    (eUs : Us = Pp ^ 2 / (2 * Em * b) + 3 * Mm ^ 2 / (4 * Em * b ^ 3) + (2 - nu) * Fl ^ 2 / (8 * (Em * (1 - nu) / 2) * b)) :
    Pp * π / Em * Pp / (2 * π * b) + Mm * π / (2 * Em) * 3 * Mm / (2 * π * b ^ 3) + Fl * π * (2 - nu) / (4 * (Em * (1 - nu) / 2)) * Fl / (2 * π * b) = Us := by
  subst eUs
  field_simp
  ring

/-- For a pulled fraction f, the expression 1 + (3/2 + 1 − f)²/(f(1 − f)) for the relative variance of the toughness, in units of ε²/N, equals 25/(4f) + 9/(4(1 − f)). -/
theorem toughness_variance_partial_fractions (f : ℝ) (hf : 0 < f) (hne : f * (1 - f) ≠ 0) (hne1 : 4 * (1 - f) ≠ 0) :
    1 + (3 / 2 + 1 - f) ^ 2 / (f * (1 - f)) = 25 / (4 * f) + 9 / (4 * (1 - f)) := by
  grind

end ElasticEnergyOfACircularBonded
